import Mathlib

/-!
# Critical amplitudes and the Rushbrooke equality in a mean-field antiferromagnet

A uniaxial antiferromagnet of spins ±1 has energy per spin −(Jm²/2 + hm), with staggered magnetisation m and staggered field h. In the theorems, Js is the coupling J and ks is Boltzmann's constant, both positive; the critical temperature is Tc = Js/ks. The following results are taken as given. At h = 0, as t = 1 − T/Tc → 0⁺, m ≃ Bt^β with β = 1/2 and B² = 3, the staggered susceptibility is χ ≃ Γ/t with Γ = 1/(2·Js), and the heat capacity per spin at fixed field, c_h, tends to A = 3·ks/2. That at fixed magnetisation, c_m, vanishes. Adding −cb·T·ln(T/Tc) to the free energy per spin raises both heat capacities by the constant cb > 0, leaving m and χ unchanged. The exponents satisfy Rushbrooke's inequality as an equality, for which thermodynamics requires 1 − c_m/c_h → β²B²/(AΓTc).
-/

open Real

namespace CriticalAmplitudesAndTheRushbrookeEquality

/-- With the model's values β = 1/2, B² = 3, A = 3·ks/2, Γ = 1/(2·Js) and Tc = Js/ks, the amplitude ratio β²B²/(AΓTc) equals 1. -/
theorem critical_amplitude_ratio_eq_one (Js ks : ℝ) (hJs : 0 < Js) (hks : 0 < ks) :
    (1 / 2) ^ 2 * 3 / (3 * ks / 2 * (1 / (2 * Js)) * (Js / ks)) = 1 := by
  field_simp

/-- With a background heat capacity cb > 0, the value of 1 − c_m/c_h at the limiting heat capacities c_m = cb and c_h = cb + 3·ks/2 equals the amplitude ratio β²B²/(AΓTc), where A = cb + 3·ks/2 and β, B², Γ and Tc keep their values. -/
theorem one_sub_heat_capacity_ratio_eq_amplitude_ratio_with_background (Js ks cb : ℝ) (hJs : 0 < Js) (hks : 0 < ks) (hcb : 0 < cb) :
    1 - cb / (cb + 3 * ks / 2) = (1 / 2) ^ 2 * 3 / ((cb + 3 * ks / 2) * (1 / (2 * Js)) * (Js / ks)) := by
  field_simp
  ring

end CriticalAmplitudesAndTheRushbrookeEquality
